import Mathlib

/-!
# Fixed charge of deep donors and deep acceptors in a compensated semiconductor

A uniform semiconductor in thermal equilibrium at temperature T contains fully ionised shallow dopants and independent deep donors (neutral or singly positive) and deep acceptors (neutral or singly negative). Free carriers are left out of the charge.

Energies are measured from the valence band edge and divided by kT: ef is the Fermi level, ed the energy of the neutral minus the positive deep donor, ea that of the negative minus the neutral deep acceptor. For the centre concerned, g0 and g1 are the degeneracies of the neutral and the ionised state.

Further, x = exp(ef), and d and a are the values of x at which half of the deep donors and half of the deep acceptors are ionised. P and Q are the densities of deep donors and deep acceptors, and D is the shallow donor density minus the shallow acceptor density. Charge densities are in units of the elementary charge.
-/

open Real

namespace FixedChargeOfDeepDonorsAnd

/-- The ionised fraction of the deep donors, written with the statistical weights of the two charge states, equals d / (x + d) with x = exp(ef) and d = (g1/g0) exp(ed). -/
theorem deep_donor_ionised_fraction (ef ed g0 g1 : ℝ) (hg0 : 0 < g0) (hg1 : 0 < g1) :
    g1 / (g1 + g0 * exp (ef - ed)) = g1 / g0 * exp ed / (exp ef + g1 / g0 * exp ed) := by
  simp only [Real.exp_add, Real.exp_sub, Real.exp_neg]
  field_simp
  ring

/-- The ionised fraction of the deep acceptors, written with the statistical weights of the two charge states, equals x / (x + a) with x = exp(ef) and a = (g0/g1) exp(ea). -/
theorem deep_acceptor_ionised_fraction (ef ea g0 g1 : ℝ) (hg0 : 0 < g0) (hg1 : 0 < g1) :
    g1 * exp (ef - ea) / (g0 + g1 * exp (ef - ea)) = exp ef / (exp ef + g0 / g1 * exp ea) := by
  simp only [Real.exp_add, Real.exp_sub, Real.exp_neg]
  field_simp
  ring

/-- The fixed charge density multiplied by (x + d)(x + a) equals minus a quadratic polynomial in x, whose coefficients are given by the doping densities and the level factors d and a. -/
theorem fixed_charge_mul_denominators_eq_neg_quadratic (x d a P Q D : ℝ) (hx : 0 < x) (hd : 0 < d) (ha : 0 < a) (hP : 0 < P) (hQ : 0 < Q) :
    (x + d) * (x + a) * (D + P * d / (x + d) - Q * x / (x + a)) = -((Q - D) * x ^ 2 + ((Q - D - P) * d - D * a) * x - (D + P) * d * a) := by
  field_simp
  ring

/-- The derivative of the fixed charge density with respect to x is the sum of a deep-donor term −P d / (x + d)² and a deep-acceptor term −Q a / (x + a)². -/
theorem deriv_fixed_charge (x d a P Q D : ℝ) (hx : 0 < x) (hd : 0 < d) (ha : 0 < a) (hP : 0 < P) (hQ : 0 < Q) :
    deriv (fun x ↦ D + P * d / (x + d) - Q * x / (x + a)) x = (-P) * d / (x + d) ^ 2 - Q * a / (x + a) ^ 2 := by
  have hder : HasDerivAt (fun x ↦ D + P * d / (x + d) - Q * x / (x + a)) _ x :=
    (((hasDerivAt_const _ (P * d)).fun_div ((hasDerivAt_id' _).add_const d) (by positivity)).const_add D).fun_sub (((hasDerivAt_id' _).const_mul Q).fun_div ((hasDerivAt_id' _).add_const a) (by positivity))
  rw [hder.deriv]
  ring

/-- At x = 0 the expression for the fixed charge density takes the value D + P, the net shallow doping plus the whole density of deep donors. -/
theorem fixed_charge_at_zero (d a P Q D : ℝ) (hd : 0 < d) (ha : 0 < a) (hP : 0 < P) (hQ : 0 < Q) (hne : 0 + d ≠ 0)
    (hne1 : 0 + a ≠ 0) :
    D + P * d / (0 + d) - Q * 0 / (0 + a) = D + P := by
  field_simp
  ring

/-- x times the derivative of the fixed charge density with respect to x equals minus a sum over the two kinds of deep centre. Each term is the density of the centres times their ionised fraction times their neutral fraction. -/
theorem x_mul_deriv_fixed_charge_eq_neg_buffer (x d a P Q D : ℝ) (hx : 0 < x) (hd : 0 < d) (ha : 0 < a) (hP : 0 < P) (hQ : 0 < Q) :
    x * deriv (fun x ↦ D + P * d / (x + d) - Q * x / (x + a)) x = -(P * d / (x + d) * (1 - d / (x + d)) + Q * x / (x + a) * (1 - x / (x + a))) := by
  have hder : HasDerivAt (fun x ↦ D + P * d / (x + d) - Q * x / (x + a)) _ x :=
    (((hasDerivAt_const _ (P * d)).fun_div ((hasDerivAt_id' _).add_const d) (by positivity)).const_add D).fun_sub (((hasDerivAt_id' _).const_mul Q).fun_div ((hasDerivAt_id' _).add_const a) (by positivity))
  rw [hder.deriv]
  field_simp
  ring

end FixedChargeOfDeepDonorsAnd
